import Mathlib

/-!
# Trapping threshold of an atom hitting a surface atom in an adsorption well

An atom approaches a solid along the surface normal, falls without dissipation into a static adsorption well of depth q, and hits a surface atom head-on. The motion is classical and one-dimensional. The surface atom is free and initially at rest, the well acts on the incident atom alone, and the hit is elastic and instantaneous.

g is the mass of the incident atom divided by that of the surface atom, and u is the velocity of the incident atom just before the hit, positive towards the interior. Just after the hit, the incident atom has velocity (g − 1)/(g + 1) · u and the surface atom 2g/(g + 1) · u. The incident atom keeps the fraction ((1 − g)/(1 + g))² of its kinetic energy. It counts as trapped if its total energy, zero far outside for an atom at rest, is negative directly after the hit. For g ≠ 1, the threshold for the incident kinetic energy far outside is 4gq/(1 − g)².
-/

open Real

namespace TrappingThresholdOfAnAtomHitting

/-- With the stated velocities after the hit, the total momentum of the two atoms equals the momentum of the incident atom before the hit. All momenta are divided by the mass of the surface atom. -/
theorem velocities_after_hit_conserve_momentum (g u : ℝ) (hg : 0 < g) (hu : 0 < u) :
    g * (g - 1) / (g + 1) * u + 2 * g / (g + 1) * u = g * u := by
  field_simp
  ring

/-- With the stated velocities after the hit, the total kinetic energy of the two atoms equals that of the incident atom before the hit. All energies are divided by half the mass of the surface atom. -/
theorem velocities_after_hit_conserve_kinetic_energy (g u : ℝ) (hg : 0 < g) (hu : 0 < u) :
    g * ((g - 1) / (g + 1) * u) ^ 2 + (2 * g / (g + 1) * u) ^ 2 = g * u ^ 2 := by
  field_simp
  ring

/-- One minus the fraction of kinetic energy that the incident atom keeps is 4g/(1 + g)², the fraction passed to the surface atom. -/
theorem transferred_energy_fraction_eq (g : ℝ) (hg : 0 < g) :
    1 - ((1 - g) / (1 + g)) ^ 2 = 4 * g / (1 + g) ^ 2 := by
  field_simp
  ring

/-- For unequal masses, an atom arriving with exactly the threshold energy keeps a kinetic energy equal to the well depth directly after the hit. -/
theorem retained_energy_at_threshold_eq_well_depth (g q : ℝ) (hg : 0 < g) (hq : 0 < q) (hne : (1 - g) ^ 2 ≠ 0) :
    ((1 - g) / (1 + g)) ^ 2 * (4 * g * q / (1 - g) ^ 2 + q) = q := by
  grind

/-- For unequal masses, the threshold energy in units of the well depth is the same for the mass ratios g and 1/g. -/
theorem threshold_same_for_inverse_mass_ratio (g : ℝ) (hg : 0 < g) (hne : (1 - 1 / g) ^ 2 ≠ 0) (hne1 : (1 - g) ^ 2 ≠ 0) :
    4 * (1 / g) / (1 - 1 / g) ^ 2 = 4 * g / (1 - g) ^ 2 := by
  field_simp
  ring

end TrappingThresholdOfAnAtomHitting
